import Mathlib

/-!
# Spin-orbit gap of a low-spin d⁵ ion with t2g-eg mixing

Five d electrons occupy a shell in a regular octahedral field, with fixed nuclei and no electron repulsion. Each has the Hamiltonian H = ΔQ + ζ l·s, where Q projects on the eg orbitals and angular momenta are in units of ħ. In the theorems, D is the ligand-field splitting Δ = 10Dq > 0 and z is the spin-orbit constant ζ > 0, common to the whole shell.

The following are taken as premises. The t2g j = 1/2 doublet stays at energy ζ. Each j = 3/2 quartet state mixes with one eg state, giving the secular equation (E + ζ/2)(E − Δ) = 3ζ²/2. Rs = √(Δ² + Δζ + 25ζ²/4) is the separation of its roots, and Ems = Δ/2 − ζ/4 − Rs/2 is the lower root, the lower quartet's energy. Gs is the gap: the cost of moving an electron from that quartet to the doublet.
-/

open Real

namespace SpinOrbitGapOfALow

/-- At the doublet energy E = ζ, the secular polynomial (E + ζ/2)(E − Δ) − 3ζ²/2 of a quartet-eg block equals −3ζΔ/2. -/
theorem secular_polynomial_at_doublet_energy (z D : ℝ) (hz : 0 < z) (hD : 0 < D) :
    (z + z / 2) * (z - D) - 3 * z ^ 2 / 2 = (-3) * z * D / 2 := by
  ring

/-- The doublet energy ζ minus the lower quartet energy Ems = Δ/2 − ζ/4 − Rs/2 equals Gs = 5ζ/4 − Δ/2 + Rs/2. -/
theorem gap_from_lower_quartet_to_doublet (z D Rs Ems Gs : ℝ) (hz : 0 < z) (hD : 0 < D)
    (eRs : Rs = √(D ^ 2 + D * z + 25 * z ^ 2 / 4)) (eEms : Ems = D / 2 - z / 4 - Rs / 2)
    (eGs : Gs = 5 * z / 4 - D / 2 + Rs / 2) :
    z - Ems = Gs := by
  subst eGs eEms eRs
  ring

end SpinOrbitGapOfALow
